import Mathlib

/-!
# Sensitivity of the inferred SiO₂ capacitance in a ZrO₂/SiO₂ series stack

A capacitor consists of a ZrO₂ layer in series with a SiO₂ layer. With no charge at the interface, both layers carry the same charge, so their reciprocal capacitances add. Two zero-bias capacitances per area are measured: y, that of the whole stack, and z, that of an identical ZrO₂ layer alone. The capacitance per area of the SiO₂ layer is then inferred as C₂ = y·z/(z − y). The theorems take this expression as given and compute its partial derivatives with respect to y and z, for positive y and z with z ≠ y. These derivatives are the sensitivity coefficients that carry the uncertainties of the two measurements into C₂ in first-order error propagation.
-/

open Real

namespace SensitivityOfTheInferredSioCapacitance

/-- At fixed ZrO₂ capacitance per area z, the derivative of the inferred SiO₂ capacitance per area y·z/(z − y) with respect to the stack capacitance per area y is (z/(z − y))². -/
theorem deriv_sio2_capacitance_wrt_stack_capacitance (y z : ℝ) (hy : 0 < y) (hz : 0 < z) (hne : z - y ≠ 0) :
    deriv (fun y ↦ y * z / (z - y)) y = (z / (z - y)) ^ 2 := by
  have hder : HasDerivAt (fun y ↦ y * z / (z - y)) _ y :=
    ((hasDerivAt_id' _).mul_const z).fun_div ((hasDerivAt_id' _).const_sub z) hne
  rw [hder.deriv]
  field_simp
  ring

/-- At fixed stack capacitance per area y, the derivative of the inferred SiO₂ capacitance per area y·z/(z − y) with respect to the ZrO₂ capacitance per area z is −(y/(z − y))². -/
theorem deriv_sio2_capacitance_wrt_zro2_capacitance (y z : ℝ) (hy : 0 < y) (hz : 0 < z) (hne : z - y ≠ 0) :
    deriv (fun z ↦ y * z / (z - y)) z = -(y / (z - y)) ^ 2 := by
  have hder : HasDerivAt (fun z ↦ y * z / (z - y)) _ z :=
    ((hasDerivAt_id' _).const_mul y).fun_div ((hasDerivAt_id' _).sub_const y) hne
  rw [hder.deriv]
  field_simp
  ring

end SensitivityOfTheInferredSioCapacitance
